import Mathlib

/-!
# Electron density and directional masses in ellipsoidal valleys

Electrons in a cubic semiconductor such as AlAs occupy equivalent parabolic, ellipsoidal valleys. They are treated as independent particles in the limit of zero temperature. gs is the number of valleys, not counting spin, ms the density-of-states mass of one valley (the cube root of the longitudinal mass times the square of the transverse mass), and hs the reduced Planck constant ħ. ef is the chemical potential measured from the band edge, and nmu is the electron density of all valleys together, both spins included.

For three X valleys, one along each cube axis, A1 is the inverse longitudinal mass and B1 the inverse transverse mass. w1, w2 and w3 are the squared direction cosines of a wave vector relative to the cube axes. The inverse mass of valley i along the wave vector is B1 + (A1 − B1)·wi.
-/

open Real

namespace ElectronDensityAndDirectionalMassesIn

/-- The derivative of the zero-temperature electron density with respect to the chemical potential is 3/2 times the density divided by the chemical potential. -/
theorem deriv_density_wrt_chemical_potential (gs ms hs ef nmu : ℝ) (hgs : 0 < gs) (hms : 0 < ms) (hhs : 0 < hs) (hef : 0 < ef)
    (enmu : nmu = gs * (√(2 * ms * ef)) ^ 3 / (3 * π ^ 2 * hs ^ 3)) :
    deriv (fun ef ↦ gs * (√(2 * ms * ef)) ^ 3 / (3 * π ^ 2 * hs ^ 3)) ef = 3 * nmu / (2 * ef) := by
  subst enmu
  have hder : HasDerivAt (fun ef ↦ gs * (√(2 * ms * ef)) ^ 3 / (3 * π ^ 2 * hs ^ 3)) _ ef :=
    (((((hasDerivAt_id' _).const_mul (2 * ms)).sqrt (by positivity)).fun_pow 3).const_mul gs).div_const (3 * π ^ 2 * hs ^ 3)
  rw [hder.deriv]
  grind

/-- For a wave vector with nonzero components along the first and second cube axes, the inverse masses of the three X valleys along it add up to the inverse longitudinal mass plus twice the inverse transverse mass. -/
theorem sum_directional_inverse_masses (A1 B1 w1 w2 w3 : ℝ) (hA1 : 0 < A1) (hB1 : 0 < B1) (hw1 : 0 < w1) (hw2 : 0 < w2)
    (ew3 : w3 = 1 - w1 - w2) :
    B1 + (A1 - B1) * w1 + (B1 + (A1 - B1) * w2) + (B1 + (A1 - B1) * w3) = A1 + 2 * B1 := by
  subst ew3
  ring

/-- For a wave vector with nonzero components along the first and second cube axes, the squared inverse masses of the three X valleys along it add up to 3·B1² + 2·B1·(A1 − B1) plus (A1 − B1)² times the sum of the fourth powers of the direction cosines. -/
theorem sum_sq_directional_inverse_masses (A1 B1 w1 w2 w3 : ℝ) (hA1 : 0 < A1) (hB1 : 0 < B1) (hw1 : 0 < w1) (hw2 : 0 < w2)
    (ew3 : w3 = 1 - w1 - w2) :
    (B1 + (A1 - B1) * w1) ^ 2 + (B1 + (A1 - B1) * w2) ^ 2 + (B1 + (A1 - B1) * w3) ^ 2 = 3 * B1 ^ 2 + 2 * B1 * (A1 - B1) + (A1 - B1) ^ 2 * (w1 ^ 2 + w2 ^ 2 + w3 ^ 2) := by
  subst ew3
  ring

end ElectronDensityAndDirectionalMassesIn
